import Mathlib

/-!
# Gallium pressure over GaN in partly cracked ammonia

Ammonia in nitrogen carrier gas partly cracks to N₂ and H₂ and then meets solid GaN, with which it reaches equilibrium through Ga(g) + NH₃ ⇌ GaN(s) + 3/2 H₂. The gases are ideal, the cracked fraction is fixed before contact, and so little GaN decomposes that the ammonia and hydrogen pressures stay unchanged.

x is the mole fraction of ammonia in the feed and a the fraction of this ammonia that cracks. mA, mH and mN are the amounts of NH₃, of H₂ from cracking, and of N₂ including the carrier, after cracking and in moles per mole of feed. p is the total pressure, kq = p(H₂)^(3/2) / (p(Ga) p(NH₃)) the equilibrium constant in partial pressures, and law the equilibrium partial pressure of gallium vapour.
-/

open Real

namespace GalliumPressureOverGanInPartly

/-- The ammonia and nitrogen in the cracked gas together contain as many nitrogen atoms as the feed of x mol NH₃ and 1 − x mol N₂. -/
theorem nitrogen_atoms_conserved_in_cracking (a x mA mN : ℝ) (ha : 0 < a) (hx : 0 < x) (emA : mA = x * (1 - a))
    (emN : mN = 1 - x + a * x / 2) :
    mA + 2 * mN = x + 2 * (1 - x) := by
  subst emN emA
  ring

/-- The remaining ammonia and the hydrogen formed by cracking together contain as many hydrogen atoms as the ammonia fed. -/
theorem hydrogen_atoms_conserved_in_cracking (a x mA mH : ℝ) (ha : 0 < a) (hx : 0 < x) (emA : mA = x * (1 - a))
    (emH : mH = 3 * a * x / 2) :
    3 * mA + 2 * mH = 3 * x := by
  subst emH emA
  ring

/-- After cracking, the total amount of gas per mole of feed is 1 + a x. -/
theorem total_amount_after_cracking (a x mA mH mN : ℝ) (ha : 0 < a) (hx : 0 < x) (emA : mA = x * (1 - a))
    (emH : mH = 3 * a * x / 2) (emN : mN = 1 - x + a * x / 2) :
    mA + mH + mN = 1 + a * x := by
  subst emN emH emA
  ring

/-- The logarithmic derivative of the gallium pressure with respect to the total pressure, ∂ln law/∂ln p, is 1/2 at fixed a, x and kq. -/
theorem gallium_pressure_log_slope_in_total_pressure (a x p kq law : ℝ) (ha : 0 < a) (hx : 0 < x) (hp : 0 < p) (hkq : 0 < kq)
    (hne : kq * (1 - a) ≠ 0) (hne1 : law ≠ 0)
    (elaw : law = (√(3 * a / 2)) ^ 3 * √(x * p / (1 + a * x)) / (kq * (1 - a))) :
    p * deriv (fun p ↦ (√(3 * a / 2)) ^ 3 * √(x * p / (1 + a * x)) / (kq * (1 - a))) p / law = 1 / 2 := by
  subst elaw
  have hder : HasDerivAt (fun p ↦ (√(3 * a / 2)) ^ 3 * √(x * p / (1 + a * x)) / (kq * (1 - a))) _ p :=
    (((((hasDerivAt_id' _).const_mul x).div_const (1 + a * x)).sqrt (by positivity)).const_mul ((√(3 * a / 2)) ^ 3)).div_const (kq * (1 - a))
  rw [hder.deriv]
  grind

/-- The logarithmic derivative of the gallium pressure with respect to the ammonia mole fraction of the feed, ∂ln law/∂ln x, is 1/(2(1 + a x)) at fixed a, p and kq. -/
theorem gallium_pressure_log_slope_in_ammonia_fraction (a x p kq law : ℝ) (ha : 0 < a) (hx : 0 < x) (hp : 0 < p) (hkq : 0 < kq)
    (hne : kq * (1 - a) ≠ 0) (hne1 : law ≠ 0)
    (elaw : law = (√(3 * a / 2)) ^ 3 * √(x * p / (1 + a * x)) / (kq * (1 - a))) :
    x * deriv (fun x ↦ (√(3 * a / 2)) ^ 3 * √(x * p / (1 + a * x)) / (kq * (1 - a))) x / law = 1 / (2 * (1 + a * x)) := by
  subst elaw
  have hder : HasDerivAt (fun x ↦ (√(3 * a / 2)) ^ 3 * √(x * p / (1 + a * x)) / (kq * (1 - a))) _ x :=
    (((((hasDerivAt_id' _).mul_const p).fun_div (((hasDerivAt_id' _).const_mul a).const_add 1) (by positivity)).sqrt (by positivity)).const_mul ((√(3 * a / 2)) ^ 3)).div_const (kq * (1 - a))
  rw [hder.deriv]
  grind

/-- If the 1 − x mol of carrier gas are hydrogen instead of nitrogen, the hydrogen amount grows by a factor whose 3/2 power is (1 + 2(1 − x)/(3 a x))^(3/2). -/
theorem hydrogen_carrier_enhancement_factor (a x mH : ℝ) (ha : 0 < a) (hx : 0 < x) (emH : mH = 3 * a * x / 2) :
    (√((mH + 1 - x) / mH)) ^ 3 = (√(1 + 2 * (1 - x) / (3 * a * x))) ^ 3 := by
  subst emH
  field_simp
  ring

end GalliumPressureOverGanInPartly
